import Mathlib

/-!
# Ambipolar diffusion of protons and monovalent anions

Protons and monovalent anions, the only ions present, diffuse along one axis with constant diffusivities d1 (protons) and d2 (anions). No net electric current flows. Under neutrality both spread with the ambipolar diffusivity 2·d1·d2/(d1 + d2), and dls is (d1 − d2)/(d1 + d2).

In the flux theorems, x is the scaled position, cp = 1 + exp(−x²)/2 is the scaled concentration common to both ions, and php is the x-derivative of eψ/(k_B·T), with ψ the electric potential.

For the charge separation, neutrality is relaxed. Both ions start with the same small cosine modulation of wave number q, and u = q²λ² is small, with λ the Debye length. The time divided by 2λ²/(d1 + d2) is w, and gw is the proton modulation amplitude minus the anion one, divided by their common initial value.
-/

open Real

namespace AmbipolarDiffusionOfProtonsAndMonovalent

/-- For the profile 1 + exp(−x²)/2 and the zero-current field, the proton flux from diffusion and drift equals minus the ambipolar diffusivity times the concentration gradient. -/
theorem proton_flux_eq_ambipolar_flux (x d1 d2 cp dls php : ℝ) (hx : 0 < x) (hd1 : 0 < d1) (hd2 : 0 < d2)
    (ecp : cp = 1 + exp (-x ^ 2) / 2) (edls : dls = (d1 - d2) / (d1 + d2))
    (ephp : php = (-dls) * deriv (fun x ↦ 1 + exp (-x ^ 2) / 2) x / cp) :
    (-d1) * (deriv (fun x ↦ 1 + exp (-x ^ 2) / 2) x + cp * php) = (-2) * d1 * d2 / (d1 + d2) * deriv (fun x ↦ 1 + exp (-x ^ 2) / 2) x := by
  subst ephp edls ecp
  have hder : HasDerivAt (fun x ↦ 1 + exp (-x ^ 2) / 2) _ x :=
    (((hasDerivAt_id' _).fun_pow 2).fun_neg.exp.div_const 2).const_add 1
  rw [hder.deriv]
  field_simp
  ring

/-- For the same profile and field, the anion flux also equals minus the ambipolar diffusivity times the concentration gradient. -/
theorem anion_flux_eq_ambipolar_flux (x d1 d2 cp dls php : ℝ) (hx : 0 < x) (hd1 : 0 < d1) (hd2 : 0 < d2)
    (ecp : cp = 1 + exp (-x ^ 2) / 2) (edls : dls = (d1 - d2) / (d1 + d2))
    (ephp : php = (-dls) * deriv (fun x ↦ 1 + exp (-x ^ 2) / 2) x / cp) :
    (-d2) * (deriv (fun x ↦ 1 + exp (-x ^ 2) / 2) x - cp * php) = (-2) * d1 * d2 / (d1 + d2) * deriv (fun x ↦ 1 + exp (-x ^ 2) / 2) x := by
  subst ephp edls ecp
  have hder : HasDerivAt (fun x ↦ 1 + exp (-x ^ 2) / 2) _ x :=
    (((hasDerivAt_id' _).fun_pow 2).fun_neg.exp.div_const 2).const_add 1
  rw [hder.deriv]
  field_simp
  ring

/-- The ambipolar diffusivity equals the arithmetic mean of the two ion diffusivities times 1 − dls². -/
theorem ambipolar_diffusivity_eq_mean_mul_one_sub_sq (d1 d2 dls : ℝ) (hd1 : 0 < d1) (hd2 : 0 < d2) (edls : dls = (d1 - d2) / (d1 + d2)) :
    2 * d1 * d2 / (d1 + d2) = (d1 + d2) / 2 * (1 - dls ^ 2) := by
  subst edls
  field_simp
  ring

/-- The local scaling exponent of the ambipolar diffusivity with respect to the proton diffusivity, at fixed anion diffusivity, is d2/(d1 + d2). -/
theorem ambipolar_scaling_exponent_proton (d1 d2 : ℝ) (hd1 : 0 < d1) (hd2 : 0 < d2) :
    d1 * deriv (fun d1 ↦ log (2 * d1 * d2 / (d1 + d2))) d1 = d2 / (d1 + d2) := by
  have hder : HasDerivAt (fun d1 ↦ log (2 * d1 * d2 / (d1 + d2))) _ d1 :=
    ((((hasDerivAt_id' _).const_mul 2).mul_const d2).fun_div ((hasDerivAt_id' _).add_const d2) (by positivity)).log (by positivity)
  rw [hder.deriv]
  field_simp
  ring

/-- The charge separation gw = −2·dls·u·(1 − exp(−w)) satisfies the relaxation equation in which its derivative with respect to w is −gw − 2·dls·u. -/
theorem charge_separation_satisfies_relaxation_equation (d1 d2 u w dls gw : ℝ) (hd1 : 0 < d1) (hd2 : 0 < d2) (hu : 0 < u) (hw : 0 < w)
    (edls : dls = (d1 - d2) / (d1 + d2)) (egw : gw = (-2) * dls * u * (1 - exp (-w))) :
    deriv (fun w ↦ (-2) * ((d1 - d2) / (d1 + d2)) * u * (1 - exp (-w))) w = (-gw) - 2 * dls * u := by
  subst egw edls
  have hder : HasDerivAt (fun w ↦ (-2) * ((d1 - d2) / (d1 + d2)) * u * (1 - exp (-w))) _ w :=
    ((hasDerivAt_id' _).fun_neg.exp.const_sub 1).const_mul ((-2) * ((d1 - d2) / (d1 + d2)) * u)
  rw [hder.deriv]
  ring

end AmbipolarDiffusionOfProtonsAndMonovalent
